import Mathlib

/-!
# Copper ions in a silicon dioxide film: charge number and transition pressure

A neutral SiO₂ film is in equilibrium with copper and ideal oxygen gas of pressure p. It holds dilute ions Cu^{z+} of concentration c, with charge number z, balanced by oxide ions O²⁻ alone. Beside the metal, c ∝ p^x with x = z/(2(z+2)). If each oxide ion instead opens a Si–O–Si bridge into two independent SiO⁻ centres, at constant bridge concentration, then x = z/(4(z+1)).

For the transition pressure p*, at which metal and oxide coexist, x is 1/6 beside the metal and c is constant beside the oxide. With reference values c° and p°, q0 to q4 are ln(c/c°) − (1/6) ln(p/p°) for five readings beside the metal, and q5 to q7 are ln(c/c°) for three beside the oxide. Then ln(p*/p°) = 6·(M − N), where M is the mean of q5 to q7 and N the mean of q0 to q4.
-/

open Real

namespace CopperIonsInASiliconDioxide

/-- Inserting the pressure exponent n = z/(2(z+2)) into 4n/(1 − 2n) gives back the charge number z. -/
theorem charge_number_from_pressure_exponent (z : ℝ) (hz : 0 < z) (hne : 1 - 2 * (z / (2 * (z + 2))) ≠ 0) :
    4 * (z / (2 * (z + 2))) / (1 - 2 * (z / (2 * (z + 2)))) = z := by
  field_simp
  ring

/-- The derivative of the pressure exponent z/(2(z+2)) with respect to the charge number z is 1/(z+2)². -/
theorem deriv_pressure_exponent_wrt_charge_number (z : ℝ) (hz : 0 < z) :
    deriv (fun z ↦ z / (2 * (z + 2))) z = 1 / (z + 2) ^ 2 := by
  have hder : HasDerivAt (fun z ↦ z / (2 * (z + 2))) _ z :=
    (hasDerivAt_id' _).fun_div (((hasDerivAt_id' _).add_const 2).const_mul 2) (by positivity)
  rw [hder.deriv]
  field_simp
  ring

/-- For intact O²⁻ ions, the derivative of the charge number 4x/(1 − 2x) with respect to the pressure exponent x is 4/(1 − 2x)². -/
theorem deriv_charge_number_wrt_exponent_intact_oxide (x : ℝ) (hx : 0 < x) (hne : 1 - 2 * x ≠ 0) (hne1 : (1 - 2 * x) ^ 2 ≠ 0) :
    deriv (fun x ↦ 4 * x / (1 - 2 * x)) x = 4 / (1 - 2 * x) ^ 2 := by
  have hder : HasDerivAt (fun x ↦ 4 * x / (1 - 2 * x)) _ x :=
    ((hasDerivAt_id' _).const_mul 4).fun_div (((hasDerivAt_id' _).const_mul 2).const_sub 1) hne
  rw [hder.deriv]
  ring

/-- For separated SiO⁻ centres, the derivative of the charge number 4x/(1 − 4x) with respect to the pressure exponent x is 4/(1 − 4x)². -/
theorem deriv_charge_number_wrt_exponent_separated_centres (x : ℝ) (hx : 0 < x) (hne : 1 - 4 * x ≠ 0) (hne1 : (1 - 4 * x) ^ 2 ≠ 0) :
    deriv (fun x ↦ 4 * x / (1 - 4 * x)) x = 4 / (1 - 4 * x) ^ 2 := by
  have hder : HasDerivAt (fun x ↦ 4 * x / (1 - 4 * x)) _ x :=
    ((hasDerivAt_id' _).const_mul 4).fun_div (((hasDerivAt_id' _).const_mul 4).const_sub 1) hne
  rw [hder.deriv]
  ring

/-- Five times the squared derivative of ln(p*/p°) with respect to q0, plus three times its squared derivative with respect to q5, equals 36·(1/5 + 1/3). -/
theorem weighted_sum_sq_derivs_log_transition_pressure (q0 q1 q2 q3 q4 q5 q6 q7 : ℝ) (hq0 : 0 < q0) (hq1 : 0 < q1) (hq2 : 0 < q2) (hq3 : 0 < q3)
    (hq4 : 0 < q4) (hq5 : 0 < q5) (hq6 : 0 < q6) (hq7 : 0 < q7) :
    5 * (deriv (fun q0 ↦ 6 * ((q5 + q6 + q7) / 3 - (q0 + q1 + q2 + q3 + q4) / 5)) q0) ^ 2 + 3 * (deriv (fun q5 ↦ 6 * ((q5 + q6 + q7) / 3 - (q0 + q1 + q2 + q3 + q4) / 5)) q5) ^ 2 = 36 * (1 / 5 + 1 / 3) := by
  have hder1 : HasDerivAt (fun q0 ↦ 6 * ((q5 + q6 + q7) / 3 - (q0 + q1 + q2 + q3 + q4) / 5)) _ q0 :=
    (((((((hasDerivAt_id' _).add_const q1).add_const q2).add_const q3).add_const q4).div_const 5).const_sub ((q5 + q6 + q7) / 3)).const_mul 6
  have hder2 : HasDerivAt (fun q5 ↦ 6 * ((q5 + q6 + q7) / 3 - (q0 + q1 + q2 + q3 + q4) / 5)) _ q5 :=
    (((((hasDerivAt_id' _).add_const q6).add_const q7).div_const 3).sub_const ((q0 + q1 + q2 + q3 + q4) / 5)).const_mul 6
  rw [hder1.deriv, hder2.deriv]
  ring

end CopperIonsInASiliconDioxide
